import Mathlib

/-!
# Floor flux and consumption in a hole with inert walls

Gas molecules enter a straight hole of constant cross-section, collide only with surfaces, and can be consumed only at the floor. W is the probability that a molecule entering one open end of the hole leaves through the other end, when the molecules enter evenly over the opening and follow the cosine law. s is the probability that a strike on the floor consumes the molecule. The mouth is fed evenly with the cosine law, and the floor returns unconsumed molecules in the same way. In the steady state, the flux striking the floor divided by the flux entering the mouth is then B = W/(W + s − W·s), with repeated strikes counted. The fraction of entering molecules that the floor consumes is C = s·B.
-/

open Real

namespace FloorFluxAndConsumptionInA

/-- For a floor that consumes every molecule striking it (s = 1), the expression for the flux ratio B reduces to the transmission probability W. -/
theorem flux_ratio_eq_transmission_of_unit_reaction_probability (W : ℝ) (hW : 0 < W) (hne : W + 1 - W * 1 ≠ 0) :
    W / (W + 1 - W * 1) = W := by
  ring

/-- For positive W and s, the reciprocal of the consumed fraction, 1/C = (W + s − W·s)/(s·W), equals 1/s + 1/W − 1. -/
theorem reciprocal_consumed_fraction_eq (W s : ℝ) (hW : 0 < W) (hs : 0 < s) :
    (W + s - W * s) / (s * W) = 1 / s + 1 / W - 1 := by
  field_simp

end FloorFluxAndConsumptionInA
